import Mathlib

/-!
# Fröhlich polaron: two steps in the fourth-order perturbation energy

An electron in an isotropic parabolic band of mass m couples to one dispersionless longitudinal optical phonon branch of frequency ω at zero temperature (Fröhlich polaron). Units are ħ = ω = 2m = 1, and P is the conserved total momentum.

Dk = 1 + k² − 2P·k and Dq = 1 + q² − 2P·q are the energies of the states with one phonon of wavevector k or q, relative to the phonon-free state. kq is the scalar product k·q, taken positive here. The state with both phonons has the relative energy Dk + Dq + 2kq.

In position space, r > 0 is the distance from the origin, and g = 1 − (1 + r)e^(−r). The radial function (1 − e^(−r))/r is the decaying solution f, bounded at the origin, of (1 − ∇²)f = 1/r.
-/

open Real

namespace FrHlichPolaronTwoStepsIn

/-- For positive k·q, the two-phonon term symmetrised in k and q, minus the symmetrised normalisation term, equals a single fraction. Its numerator is −k·q times (Dk + Dq), and its denominator is Dk²Dq² times the two-phonon energy Dk + Dq + 2k·q. -/
theorem symmetrised_fourth_order_terms_eq_single_fraction (Dk Dq kq : ℝ) (hDk : 0 < Dk) (hDq : 0 < Dq) (hkq : 0 < kq) :
    (1 / Dk + 1 / Dq) ^ 2 / (2 * (Dk + Dq + 2 * kq)) - (1 / Dk + 1 / Dq) / (2 * Dk * Dq) = (-kq) * (Dk + Dq) / (Dk ^ 2 * Dq ^ 2 * (Dk + Dq + 2 * kq)) := by
  field_simp
  ring

/-- At every distance r > 0, the derivative of the radial function (1 − e^(−r))/r with respect to r is −g/r². -/
theorem deriv_radial_function_eq_neg_g_div_r_sq (r g : ℝ) (hr : 0 < r) (eg : g = 1 - (1 + r) * exp (-r)) :
    deriv (fun r ↦ (1 - exp (-r)) / r) r = (-g) / r ^ 2 := by
  subst eg
  have hder : HasDerivAt (fun r ↦ (1 - exp (-r)) / r) _ r :=
    ((hasDerivAt_id' _).fun_neg.exp.const_sub 1).fun_div (hasDerivAt_id' _) (by positivity)
  rw [hder.deriv]
  ring

end FrHlichPolaronTwoStepsIn
